import Mathlib

/-!
# Wurtzite–rocksalt enthalpy difference in nitride and oxide alloys

An alloy M(1−x)M′(x)X, with X = N or O, is compared in the wurtzite and rocksalt structures at the same uniform composition; x is the fraction of cation sites occupied by M′. All enthalpies are per formula unit at one fixed temperature and pressure. The alloy enthalpies are hwz in wurtzite and hrs in rocksalt. The wurtzite end members MX and M′X have enthalpies gw and gs. Rocksalt lies a above wurtzite for MX and b below it for M′X, with a and b positive. In each structure, the excess over the composition-weighted mean of the end members is a constant times x(1 − x): v for wurtzite and v + w for rocksalt. In the quadratic w x² + p x − a, the coefficient of x is p = a + b − w, and the discriminant is disc = p² + 4aw.
-/

open Real

namespace WurtziteRocksaltEnthalpyDifferenceInNitride

/-- The enthalpy of the wurtzite alloy minus that of the rocksalt alloy at the same composition x is w x² + (a + b − w)x − a. -/
theorem wurtzite_minus_rocksalt_enthalpy_eq_quadratic (x a b gw gs w v hrs hwz : ℝ) (hx : 0 < x) (ha : 0 < a) (hb : 0 < b) (hgw : 0 < gw)
    (hgs : 0 < gs) (ehrs : hrs = (1 - x) * (gw + a) + x * (gs - b) + (v + w) * x * (1 - x))
    (ehwz : hwz = (1 - x) * gw + x * gs + v * x * (1 - x)) :
    hwz - hrs = w * x ^ 2 + (a + b - w) * x - a := by
  subst ehwz ehrs
  ring

/-- The discriminant of the quadratic w x² + p x − a equals the square of w + a − b plus four times the product of the structural enthalpy differences a and b. -/
theorem discriminant_eq_square_plus_four_a_b (a b w p disc : ℝ) (ha : 0 < a) (hb : 0 < b) (ep : p = a + b - w)
    (edisc : disc = p ^ 2 + 4 * a * w) :
    disc = (w + a - b) ^ 2 + 4 * a * b := by
  subst edisc ep
  ring

end WurtziteRocksaltEnthalpyDifferenceInNitride
